import Mathlib

/-!
# Step flow and island nucleation on a vicinal surface: critical nucleus size and diffusion coefficient

Atoms land at flux f (monolayers per second) between straight steps a distance L apart, in lattice units. Adatoms diffuse with coefficient d, never desorb, and stick irreversibly to steps. For slow steps, dilute adatoms and little nucleation, the adatom density at distance x from a step is n(x) = f·x·(L−x)/(2d). Steps move at speed f·L.

Clusters up to the critical nucleus size i are in equilibrium with adatoms; critical clusters become stable by capturing adatoms, with constant capture number sg. At the critical width, where step flow gives way to islands, one nucleus forms per L×L patch per monolayer. The logarithm of this width has slope −q against ln f, where q = i/(2i+4). For i = 1 and L equal to the critical width, d = sg·f·L⁶/120. These model formulas are taken as given.
-/

open Real

namespace StepFlowAndIslandNucleationOn

/-- The diffusion current d·n′(0) from a terrace into the step at x = 0 equals f·L/2. -/
theorem diffusion_current_into_step (L f d : ℝ) (hL : 0 < L) (hf : 0 < f) (hd : 0 < d) :
    d * deriv (fun x ↦ f * x * (L - x) / (2 * d)) 0 = f * L / 2 := by
  have hder : HasDerivAt (fun x ↦ f * x * (L - x) / (2 * d)) _ 0 :=
    (((hasDerivAt_id' _).const_mul f).fun_mul ((hasDerivAt_id' _).const_sub L)).div_const (2 * d)
  rw [hder.deriv]
  field_simp
  ring

/-- For the flux exponent q = i/(2i+4), the expression 4q/(1−2q) returns the critical nucleus size i. -/
theorem nucleus_size_from_flux_exponent (i : ℝ) (hi : 0 < i) (hne : 1 - 2 * (i / (2 * i + 4)) ≠ 0) :
    4 * (i / (2 * i + 4)) / (1 - 2 * (i / (2 * i + 4))) = i := by
  field_simp
  ring

/-- The derivative of the inferred nucleus size 4q/(1−2q) with respect to q, evaluated at q = i/(2i+4), equals (i+2)². -/
theorem sensitivity_of_nucleus_size_to_flux_exponent (i : ℝ) (hi : 0 < i) (hne : 1 - 2 * (i / (2 * i + 4)) ≠ 0) :
    deriv (fun q ↦ 4 * q / (1 - 2 * q)) (i / (2 * i + 4)) = (i + 2) ^ 2 := by
  have hder : HasDerivAt (fun q ↦ 4 * q / (1 - 2 * q)) _ (i / (2 * i + 4)) :=
    ((hasDerivAt_id' _).const_mul 4).fun_div (((hasDerivAt_id' _).const_mul 2).const_sub 1) (by positivity)
  rw [hder.deriv]
  field_simp
  ring

/-- For the inferred diffusion coefficient sg·f·L⁶/120, the critical width L times the derivative of the coefficient's logarithm with respect to L equals 6, at fixed flux and capture number. -/
theorem log_sensitivity_of_diffusion_coefficient_to_critical_width (L f sg : ℝ) (hL : 0 < L) (hf : 0 < f) (hsg : 0 < sg) :
    L * deriv (fun L ↦ log (sg * f * L ^ 6 / 120)) L = 6 := by
  have hder : HasDerivAt (fun L ↦ log (sg * f * L ^ 6 / 120)) _ L :=
    ((((hasDerivAt_id' _).fun_pow 6).const_mul (sg * f)).div_const 120).log (by positivity)
  rw [hder.deriv]
  field_simp
  ring

/-- At the critical width for i = 1, where d = sg·f·L⁶/120, the ratio f·L²/d of the step speed f·L to the diffusion speed d/L equals 120/(sg·L⁴). -/
theorem step_to_diffusion_speed_ratio_at_critical_width (L f sg : ℝ) (hL : 0 < L) (hf : 0 < f) (hsg : 0 < sg) :
    f * L ^ 2 / (sg * f * L ^ 6 / 120) = 120 / (sg * L ^ 4) := by
  field_simp

/-- The adatom density at the middle of the terrace, x = L/2, is one eighth of f·L²/d, the ratio of step speed to diffusion speed. -/
theorem mid_terrace_density_is_eighth_of_speed_ratio (L f d : ℝ) (hL : 0 < L) (hf : 0 < f) (hd : 0 < d) :
    f * (L / 2) * (L - L / 2) / (2 * d) = f * L ^ 2 / d / 8 := by
  ring

end StepFlowAndIslandNucleationOn
